import Mathlib

/-!
# Image of a propeller blade under a rolling shutter

A propeller is filmed along its axis by a sensor that exposes one row after another, each for an instant. The scan moves at constant speed u in the image plane, and the image of the propeller rotates rigidly at the constant rate ω. A blade is a thin, straight, radial line.

A blade point at distance r from the hub, measured in the image, appears at the angle p. This angle is measured in the sense of rotation, from the direction perpendicular to the scan on the side where the blades move along the scan, and is not reduced modulo 2π. The blade angle at the moment the row through the hub is exposed is a, and k = ωr/u. The image of the blade then obeys p − k sin p = a.
-/

open Real

namespace ImageOfAPropellerBladeUnder

/-- At a fixed distance from the hub, the derivative of the blade angle p − k sin p with respect to the image angle p is 1 − k cos p. -/
theorem deriv_blade_angle_wrt_image_angle (p k : ℝ) (hp : 0 < p) (hk : 0 < k) :
    deriv (fun p ↦ p - k * sin p) p = 1 - k * cos p := by
  have hder : HasDerivAt (fun p ↦ p - k * sin p) _ p :=
    (hasDerivAt_id' _).fun_sub ((hasDerivAt_id' _).sin.const_mul k)
  rw [hder.deriv]
  ring

/-- For a fixed blade angle a and where sin p ≠ 0, the radius of the image curve in units of u/ω, (p − a)/sin p, has the derivative (sin p − (p − a) cos p)/sin² p with respect to the image angle p. -/
theorem deriv_image_radius_wrt_image_angle (p a : ℝ) (hp : 0 < p) (ha : 0 < a) (hne : sin p ≠ 0) (hne1 : (sin p) ^ 2 ≠ 0) :
    deriv (fun p ↦ (p - a) / sin p) p = (sin p - (p - a) * cos p) / (sin p) ^ 2 := by
  have hder : HasDerivAt (fun p ↦ (p - a) / sin p) _ p :=
    ((hasDerivAt_id' _).sub_const a).fun_div (hasDerivAt_id' _).sin hne
  rw [hder.deriv]
  ring

/-- The numerator of the radius derivative, sin p − (p − a) cos p, itself has the derivative (p − a) sin p with respect to the image angle p. -/
theorem deriv_numerator_of_radius_slope (p a : ℝ) (hp : 0 < p) (ha : 0 < a) :
    deriv (fun p ↦ sin p - (p - a) * cos p) p = (p - a) * sin p := by
  have hder : HasDerivAt (fun p ↦ sin p - (p - a) * cos p) _ p :=
    (hasDerivAt_id' _).sin.fun_sub (((hasDerivAt_id' _).sub_const a).fun_mul (hasDerivAt_id' _).cos)
  rw [hder.deriv]
  ring

end ImageOfAPropellerBladeUnder
